import Mathlib

/-!
# Loss rates for desorption at the edges of growing holes and for first-order desorption

A monolayer loses molecules only at the edges of circular holes. These start with zero radius at time zero, at nn independent, uniformly random centres per unit area, and grow at speed vv = v₀·exp(−E/kT), with activation energy E, Boltzmann's constant k and temperature T. At constant temperature the covered fraction at time tt is exp(−π·nn·(vv·tt)²).

In a linear temperature ramp from T₀, z = E(T − Tₚ)/(kTₚ²) is the reduced temperature, where Tₚ is the temperature of this film's greatest loss rate. When E/kTₚ and E/kT₀ − E/kTₚ become large at fixed z, the coverage tends to exp(−exp(2z)). For a film without holes desorbing by first order, with the same E and prefactor √(π·nn)·v₀, it tends to exp(−exp(z)). The theorems take these three coverages as given and compute their negative derivatives.
-/

open Real

namespace LossRatesForDesorptionAtThe

/-- At constant edge speed vv, with tt, nn and vv positive, minus the time derivative of the coverage exp(−π·nn·(vv·tt)²) equals the total circle length per unit area, 2π·nn·(vv·tt), times the edge speed times the coverage. -/
theorem isothermal_hole_edge_loss_rate (tt nn vv : ℝ) (htt : 0 < tt) (hnn : 0 < nn) (hvv : 0 < vv) :
    -deriv (fun tt ↦ exp ((-π) * nn * (vv * tt) ^ 2)) tt = 2 * π * nn * (vv * tt) * vv * exp ((-π) * nn * (vv * tt) ^ 2) := by
  have hder : HasDerivAt (fun tt ↦ exp ((-π) * nn * (vv * tt) ^ 2)) _ tt :=
    ((((hasDerivAt_id' _).const_mul vv).fun_pow 2).const_mul ((-π) * nn)).exp
  rw [hder.deriv]
  ring

/-- For the limiting ramp coverage exp(−exp(2z)) of the film with holes, the loss of coverage per unit reduced temperature z is 2·exp(2z)·exp(−exp(2z)). -/
theorem hole_edge_limiting_peak_shape (z : ℝ) :
    -deriv (fun z ↦ exp (-exp (2 * z))) z = 2 * exp (2 * z) * exp (-exp (2 * z)) := by
  have hder : HasDerivAt (fun z ↦ exp (-exp (2 * z))) _ z :=
    ((hasDerivAt_id' _).const_mul 2).exp.fun_neg.exp
  rw [hder.deriv]
  ring

/-- For the limiting ramp coverage exp(−exp(z)) of the first-order film, the loss of coverage per unit reduced temperature z is exp(z)·exp(−exp(z)). -/
theorem first_order_limiting_peak_shape (z : ℝ) :
    -deriv (fun z ↦ exp (-exp z)) z = exp z * exp (-exp z) := by
  have hder : HasDerivAt (fun z ↦ exp (-exp z)) _ z :=
    (hasDerivAt_id' _).exp.fun_neg.exp
  rw [hder.deriv]
  ring

end LossRatesForDesorptionAtThe
